import Mathlib

/-!
# Solubility of phosphorus in silicon: chemical potentials, van 't Hoff slope and thermometer offset

Phosphorus dissolved in silicon is in equilibrium with SiP precipitates at fixed pressure. It is a single species, randomly distributed over lattice sites. For nP phosphorus and nS silicon atoms, with concentration-independent free energies gP and gS per atom (mixing excluded), the solution's free energy is G = nP·gP + nS·gS + th·[nP·ln x + nS·ln(1−x)], where x = nP/(nP+nS) and th = kT. The dilute solubility is taken as Cs = Nq·exp(Ss/kq)·exp(−Hs·z/kq), where z = 1/T, kq is Boltzmann's constant k, Nq is the site density, and Hs and Ss are the constant heat and non-configurational entropy of solution per phosphorus atom. In the thermometer theorem, th is instead the temperature reading and z the amount by which it is too high. All variables except this offset are assumed positive.
-/

open Real

namespace SolubilityOfPhosphorusInSiliconChemical

/-- The chemical potential of dissolved phosphorus, the derivative of G with respect to nP at fixed nS and temperature, is gP + kT·ln x. -/
theorem phosphorus_chemical_potential (nP nS gP gS th : ℝ) (hnP : 0 < nP) (hnS : 0 < nS) (hgP : 0 < gP) (hgS : 0 < gS)
    (hth : 0 < th) :
    deriv (fun nP ↦ nP * gP + nS * gS + th * (nP * log (nP / (nP + nS)) + nS * log (nS / (nP + nS)))) nP = gP + th * log (nP / (nP + nS)) := by
  have hder : HasDerivAt (fun nP ↦ nP * gP + nS * gS + th * (nP * log (nP / (nP + nS)) + nS * log (nS / (nP + nS)))) _ nP :=
    (((hasDerivAt_id' _).mul_const gP).add_const (nS * gS)).fun_add ((((hasDerivAt_id' _).fun_mul (((hasDerivAt_id' _).fun_div ((hasDerivAt_id' _).add_const nS) (by positivity)).log (by positivity))).fun_add ((((hasDerivAt_const _ nS).fun_div ((hasDerivAt_id' _).add_const nS) (by positivity)).log (by positivity)).const_mul nS)).const_mul th)
  rw [hder.deriv]
  field_simp
  ring

/-- The chemical potential of silicon in the solution, the derivative of G with respect to nS at fixed nP and temperature, is gS + kT·ln(1−x). -/
theorem silicon_chemical_potential (nP nS gP gS th : ℝ) (hnP : 0 < nP) (hnS : 0 < nS) (hgP : 0 < gP) (hgS : 0 < gS)
    (hth : 0 < th) :
    deriv (fun nS ↦ nP * gP + nS * gS + th * (nP * log (nP / (nP + nS)) + nS * log (nS / (nP + nS)))) nS = gS + th * log (1 - nP / (nP + nS)) := by
  have hder : HasDerivAt (fun nS ↦ nP * gP + nS * gS + th * (nP * log (nP / (nP + nS)) + nS * log (nS / (nP + nS)))) _ nS :=
    (((hasDerivAt_id' _).mul_const gS).const_add (nP * gP)).fun_add ((((((hasDerivAt_const _ nP).fun_div ((hasDerivAt_id' _).const_add nP) (by positivity)).log (by positivity)).const_mul nP).fun_add ((hasDerivAt_id' _).fun_mul (((hasDerivAt_id' _).fun_div ((hasDerivAt_id' _).const_add nP) (by positivity)).log (by positivity)))).const_mul th)
  rw [hder.deriv]
  field_simp
  ring

/-- For the van 't Hoff solubility Cs, the derivative of ln Cs with respect to 1/T is −Hs/kq, minus the heat of solution divided by Boltzmann's constant. -/
theorem log_solubility_slope_in_inverse_temperature (z kq Hs Ss Nq : ℝ) (hz : 0 < z) (hkq : 0 < kq) (hHs : 0 < Hs) (hSs : 0 < Ss)
    (hNq : 0 < Nq) :
    deriv (fun z ↦ log (Nq * exp (Ss / kq) * exp ((-Hs) * z / kq))) z = (-Hs) / kq := by
  have hder : HasDerivAt (fun z ↦ log (Nq * exp (Ss / kq) * exp ((-Hs) * z / kq))) _ z :=
    ((((hasDerivAt_id' _).const_mul (-Hs)).div_const kq).exp.const_mul (Nq * exp (Ss / kq))).log (by positivity)
  rw [hder.deriv]
  field_simp

/-- If the thermometer reading th is too high by z, the true inverse temperature is 1/(kq·(th−z)). Its derivative with respect to z at z = 0 is kq·β², where β = 1/(kq·th). -/
theorem inverse_temperature_derivative_in_thermometer_offset (th kq : ℝ) (hth : 0 < th) (hkq : 0 < kq) (hne : kq * (th - 0) ≠ 0) :
    deriv (fun z ↦ 1 / (kq * (th - z))) 0 = kq * (1 / (kq * th)) ^ 2 := by
  have hder : HasDerivAt (fun z ↦ 1 / (kq * (th - z))) _ 0 :=
    (hasDerivAt_const _ 1).fun_div (((hasDerivAt_id' _).const_sub th).const_mul kq) (by positivity)
  rw [hder.deriv]
  ring

end SolubilityOfPhosphorusInSiliconChemical
